import Mathlib

/-!
# Supersymmetric factorisation and vibrational levels of a Morse model of Na₂

The vibration of non-rotating Na₂ is modelled by H = −(ħ²/2μ) d²/dx² + D(1 − exp(−ax))², with reduced mass μ, displacement x from equilibrium, well depth D and inverse range a. The variable y = ax is the dimensionless displacement, Bs = √D, and bs = ħa/√(2μ). The superpotential is W = As − Bs·exp(−y), with parameter As; As, Bs and bs have dimension √energy. With Q = bs·d/dy + W, the partner Hamiltonians Q†Q and QQ† have potentials V₋ = W² − bs·dW/dy and V₊ = W² + bs·dW/dy. The Morse potential corresponds to As = Bs − bs/2. The vibrational quantum number ns is treated as a positive real number. In the square-root derivative alone, Es and As are arbitrary positive numbers, the unperturbed radicand and the coefficient of the expansion variable u.
-/

open Real

namespace SupersymmetricFactorisationAndVibrationalLevelsOf

/-- For As = Bs − bs/2, the partner potential V₋ plus the constant Bs² − As² equals the Morse potential Bs²(1 − exp(−y))². -/
theorem morse_potential_eq_shifted_partner_potential (y Bs bs : ℝ) (hBs : 0 < Bs) (hbs : 0 < bs) :
    (Bs - bs / 2 - Bs * exp (-y)) ^ 2 - bs * deriv (fun y ↦ Bs - bs / 2 - Bs * exp (-y)) y + Bs ^ 2 - (Bs - bs / 2) ^ 2 = Bs ^ 2 * (1 - exp (-y)) ^ 2 := by
  have hder : HasDerivAt (fun y ↦ Bs - bs / 2 - Bs * exp (-y)) _ y :=
    ((hasDerivAt_id' _).fun_neg.exp.const_mul Bs).const_sub (Bs - bs / 2)
  rw [hder.deriv]
  ring

/-- The derivative of √(Es + u·As) with respect to u at u = 0 is As/(2√Es). This is the first-order coefficient of a square root of the form found in the WKB integrand. -/
theorem first_order_coefficient_of_square_root (As Es : ℝ) (hAs : 0 < As) (hEs : 0 < Es) :
    deriv (fun u ↦ √(Es + u * As)) 0 = As / (2 * √Es) := by
  have hder : HasDerivAt (fun u ↦ √(Es + u * As)) _ 0 :=
    (((hasDerivAt_id' _).mul_const As).const_add Es).sqrt (by positivity)
  rw [hder.deriv]
  ring

/-- At fixed Bs and bs, the potential V₊ with parameter As equals the potential V₋ with parameter As − bs plus the constant As² − (As − bs)². -/
theorem partner_potentials_shape_invariant (y As Bs bs : ℝ) (hAs : 0 < As) (hBs : 0 < Bs) (hbs : 0 < bs) :
    (As - Bs * exp (-y)) ^ 2 + bs * deriv (fun y ↦ As - Bs * exp (-y)) y = (As - bs - Bs * exp (-y)) ^ 2 - bs * deriv (fun y ↦ As - bs - Bs * exp (-y)) y + As ^ 2 - (As - bs) ^ 2 := by
  have hder1 : HasDerivAt (fun y ↦ As - Bs * exp (-y)) _ y :=
    ((hasDerivAt_id' _).fun_neg.exp.const_mul Bs).const_sub As
  have hder2 : HasDerivAt (fun y ↦ As - bs - Bs * exp (-y)) _ y :=
    ((hasDerivAt_id' _).fun_neg.exp.const_mul Bs).const_sub (As - bs)
  rw [hder1.deriv, hder2.deriv]
  ring

/-- The level expression Bs² − (Bs − bs/2 − ns·bs)² equals the harmonic term 2·bs·Bs·(ns + 1/2) minus the anharmonic term bs²·(ns + 1/2)². -/
theorem level_formula_eq_harmonic_minus_anharmonic_term (Bs bs ns : ℝ) (hBs : 0 < Bs) (hbs : 0 < bs) (hns : 0 < ns) :
    Bs ^ 2 - (Bs - bs / 2 - ns * bs) ^ 2 = 2 * bs * Bs * (ns + 1 / 2) - bs ^ 2 * (ns + 1 / 2) ^ 2 := by
  ring

end SupersymmetricFactorisationAndVibrationalLevelsOf
